import Mathlib

/-!
# Multiparticle expansion of the excess entropy in a three-site lattice model

The excess entropy is expanded in density for a cell of three equivalent sites, each holding at most one particle. With activity zs and Boltzmann factor bs per occupied pair, its grand partition function is Xz. The mean site occupation ρ is x or r; gs and ts are the pair and triplet functions on distinct sites. One, two or three chosen sites are occupied with probabilities m1=ρ, m2=ρ²·gs, m3=ρ³·ts. One particular m-particle configuration has probability pₘ; Q0=p₀, Q1=p₁/ρ, Q2=p₂/ρ². The factor lam scales ρ at fixed gs and ts, and yy=zs(1−lam). For three particles, ea, eb, ec are the pair functions g₁₂, g₁₃, g₂₃. For noninteracting cells sharing exactly Ns particles, Ls counts the sites outside one cell, gof is the pair function between cells, and chif=1+ρ(2gs−3).
-/

open Real

namespace MultiparticleExpansionOfTheExcessEntropy

/-- Written in terms of the density and the pair and triplet functions, the probabilities of the cell's configurations satisfy p₀ + 3p₁ + 3p₂ + p₃ = 1. -/
theorem configuration_probabilities_sum_to_one (x gs ts Q0 Q1 Q2 : ℝ) (hx : 0 < x) (hgs : 0 < gs) (hts : 0 < ts)
    (eQ0 : Q0 = 1 - 3 * x + 3 * x ^ 2 * gs - x ^ 3 * ts)
    (eQ1 : Q1 = 1 - 2 * x * gs + x ^ 2 * ts) (eQ2 : Q2 = gs - x * ts) :
    Q0 + 3 * x * Q1 + 3 * x ^ 2 * Q2 + x ^ 3 * ts = 1 := by
  subst eQ2 eQ1 eQ0
  ring

/-- The mean number of particles in the cell, 3p₁ + 6p₂ + 3p₃, equals 3ρ. -/
theorem mean_particle_number_is_three_times_density (x gs ts Q1 Q2 : ℝ) (hx : 0 < x) (hgs : 0 < gs) (hts : 0 < ts)
    (eQ1 : Q1 = 1 - 2 * x * gs + x ^ 2 * ts) (eQ2 : Q2 = gs - x * ts) :
    3 * x * Q1 + 6 * x ^ 2 * Q2 + 3 * x ^ 3 * ts = 3 * x := by
  subst eQ2 eQ1
  ring

/-- The parts of the triplet entropy integrand that do not contain ts add up to 12gs² − 18gs + 9. The sum covers one placement with all three particles on one site, six with exactly two on one site, and two on distinct sites. -/
theorem triplet_integrand_polynomial_part_summed_over_placements (gs : ℝ) (hgs : 0 < gs) :
    1 + 6 * (gs - 1) ^ 2 + 2 * (3 * gs ^ 2 - 3 * gs + 1) = 12 * gs ^ 2 - 18 * gs + 9 := by
  ring

/-- With the density scaled by lam at fixed pair and triplet functions, the expression for p₀ equals (1 + 3yy + 3bs·yy² + bs³·yy³)/Xz. -/
theorem empty_cell_probability_at_scaled_density (zs bs lam Xz m1 m2 m3 yy : ℝ) (hzs : 0 < zs) (hbs : 0 < bs) (hlam : 0 < lam)
    (eXz : Xz = 1 + 3 * zs + 3 * bs * zs ^ 2 + bs ^ 3 * zs ^ 3)
    (em1 : m1 = (zs + 2 * bs * zs ^ 2 + bs ^ 3 * zs ^ 3) / Xz)
    (em2 : m2 = (bs * zs ^ 2 + bs ^ 3 * zs ^ 3) / Xz) (em3 : m3 = bs ^ 3 * zs ^ 3 / Xz)
    (eyy : yy = zs * (1 - lam)) :
    1 - 3 * lam * m1 + 3 * lam ^ 2 * m2 - lam ^ 3 * m3 = (1 + 3 * yy + 3 * bs * yy ^ 2 + bs ^ 3 * yy ^ 3) / Xz := by
  subst eyy em3 em2 em1 eXz
  field_simp
  ring

/-- With the density scaled by lam at fixed pair and triplet functions, the expression for p₁, divided by lam, equals zs(1 + 2bs·yy + bs³·yy²)/Xz. -/
theorem one_particle_probability_at_scaled_density (zs bs lam Xz m1 m2 m3 yy : ℝ) (hzs : 0 < zs) (hbs : 0 < bs) (hlam : 0 < lam)
    (eXz : Xz = 1 + 3 * zs + 3 * bs * zs ^ 2 + bs ^ 3 * zs ^ 3)
    (em1 : m1 = (zs + 2 * bs * zs ^ 2 + bs ^ 3 * zs ^ 3) / Xz)
    (em2 : m2 = (bs * zs ^ 2 + bs ^ 3 * zs ^ 3) / Xz) (em3 : m3 = bs ^ 3 * zs ^ 3 / Xz)
    (eyy : yy = zs * (1 - lam)) :
    m1 - 2 * lam * m2 + lam ^ 2 * m3 = zs * (1 + 2 * bs * yy + bs ^ 3 * yy ^ 2) / Xz := by
  subst eyy em3 em2 em1 eXz
  ring

/-- With the density scaled by lam at fixed pair and triplet functions, the expression for p₂, divided by lam², equals bs·zs²(1 + bs²·yy)/Xz. -/
theorem two_particle_probability_at_scaled_density (zs bs lam Xz m2 m3 yy : ℝ) (hzs : 0 < zs) (hbs : 0 < bs) (hlam : 0 < lam)
    (eXz : Xz = 1 + 3 * zs + 3 * bs * zs ^ 2 + bs ^ 3 * zs ^ 3)
    (em2 : m2 = (bs * zs ^ 2 + bs ^ 3 * zs ^ 3) / Xz) (em3 : m3 = bs ^ 3 * zs ^ 3 / Xz)
    (eyy : yy = zs * (1 - lam)) :
    m2 - lam * m3 = bs * zs ^ 2 * (1 + bs ^ 2 * yy) / Xz := by
  subst eyy em3 em2 eXz
  ring

/-- When the pair Boltzmann factor is 3, the cell's grand partition function factors as (1 + 3zs)(1 + 9zs²). -/
theorem partition_function_factors_at_boltzmann_factor_three (zs : ℝ) (hzs : 0 < zs) :
    1 + 3 * zs + 3 * 3 * zs ^ 2 + 3 ^ 3 * zs ^ 3 = (1 + 3 * zs) * (1 + 9 * zs ^ 2) := by
  ring

/-- The terms of the triplet entropy integrand that do not contain the triplet function equal g₁₂g₁₃g₂₃ − (g₁₂ − 1)(g₁₃ − 1)(g₂₃ − 1). -/
theorem triplet_integrand_pair_terms_as_difference_of_products (ea eb ec : ℝ) (hea : 0 < ea) (heb : 0 < eb) (hec : 0 < ec) :
    ea * eb + ea * ec + eb * ec - (ea + eb + ec) + 1 = ea * eb * ec - (ea - 1) * (eb - 1) * (ec - 1) := by
  ring

/-- At fixed particle number Ns = ρ(Ls + 3), the pair function between cells given by the counting rule ρ(2gs + Ls·gof) = Ns − 1 satisfies gof − 1 = −chif/(ρ·Ls). -/
theorem intercell_pair_function_offset_at_fixed_particle_number (r gs Ls chif Ns gof : ℝ) (hr : 0 < r) (hgs : 0 < gs) (hLs : 0 < Ls)
    (echif : chif = 1 + r * (2 * gs - 3)) (eNs : Ns = r * (Ls + 3))
    (egof : gof = ((Ns - 1) / r - 2 * gs) / Ls) :
    gof - 1 = (-chif) / (r * Ls) := by
  subst egof eNs echif
  field_simp
  ring

/-- With particle 1 fixed, the placement counts 9 (within its cell), 3Ls (two cells, two particles sharing a site), 6Ls (two cells, distinct sites) and Ls(Ls − 3) (three cells) add up to (Ls + 3)², the number of ways to place the other two particles. -/
theorem triplet_placement_counts_add_to_total (Ls : ℝ) (hLs : 0 < Ls) :
    9 + 3 * Ls + 6 * Ls + Ls * (Ls - 3) = (Ls + 3) ^ 2 := by
  ring

end MultiparticleExpansionOfTheExcessEntropy
